import Mathlib

/-!
# Shear and heat-flux functions of a colliding pair in a hard-sphere gas

A dilute gas of identical elastic hard spheres of mass m has local temperature T and flow velocity u. A sphere of velocity c has the reduced velocity W = (c − u)/√(2kT/m), with k Boltzmann's constant. In the one-term Chapman–Enskog approximation, the viscosity and the thermal conductivity follow from how collisions change the shear function ψμ = WxWy and the heat-flux function ψκ = (|W|² − 5/2)Wx, each summed over the two partners.

For partners with reduced velocities W and W₁, the symbols Gx, Gy, Gz are the components of the scaled centre-of-mass velocity G = (W + W₁)/√2, and ax, ay, az are those of the scaled relative velocity a = (W − W₁)/√2. Thus W = (G + a)/√2 and W₁ = (G − a)/√2. A collision preserves G and |a| and changes the direction of a.
-/

open Real

namespace ShearAndHeatFluxFunctionsOf

/-- The shear function WxWy, summed over the two collision partners, equals the centre-of-mass term Gx·Gy plus the relative-velocity term ax·ay. -/
theorem shear_function_pair_sum (Gx Gy ax ay : ℝ) :
    ((Gx + ax) * (Gy + ay) + (Gx - ax) * (Gy - ay)) / 2 = Gx * Gy + ax * ay := by
  ring

/-- The heat-flux function (|W|² − 5/2)Wx, summed over the two collision partners, equals (|G|² + |a|² − 5)Gx/√2 + √2 (G·a) ax. -/
theorem heat_flux_function_pair_sum (Gx Gy Gz ax ay az : ℝ) :
    (((Gx + ax) ^ 2 + (Gy + ay) ^ 2 + (Gz + az) ^ 2) / 2 - 5 / 2) * (Gx + ax) / √2 + (((Gx - ax) ^ 2 + (Gy - ay) ^ 2 + (Gz - az) ^ 2) / 2 - 5 / 2) * (Gx - ax) / √2 = (Gx ^ 2 + Gy ^ 2 + Gz ^ 2 + ax ^ 2 + ay ^ 2 + az ^ 2 - 5) * Gx / √2 + √2 * (Gx * ax + Gy * ay + Gz * az) * ax := by
  field_simp
  rw [Real.sq_sqrt (by positivity)]
  ring

end ShearAndHeatFluxFunctionsOf
